import Mathlib

/-!
# Subthreshold and tunnelling currents of a MOSFET under reverse body bias

An n-channel MOSFET has an undoped surface layer on a ground plane at body potential. G is the gate-source voltage, y the reverse body bias (source minus body), f0 the constant gate offset, t = kT/q the thermal voltage, and g the ratio of layer to oxide capacitance per area. With inversion charge neglected, the surface potential relative to the body is (G + y − f0)/(1 + g). The subthreshold current varies as the exponential of (surface potential − y)/t, with a constant prefactor; th is the threshold voltage.

The drain-body junction is one-sided and abrupt, with reverse bias w, built-in potential p and peak field F = s1·√(p + w), where s1 = √(2 × elementary charge × halo doping / semiconductor permittivity). The tunnelling current is taken proportional to F·w·exp(−q1/F), with q1 the tunnelling constant.
-/

open Real

namespace SubthresholdAndTunnellingCurrentsOfA

/-- The derivative of the subthreshold current's exponent with respect to the reverse body bias is −g/((1 + g)t). -/
theorem subthreshold_exponent_deriv_body_bias (y G f0 g t : ℝ) (hy : 0 < y) (hG : 0 < G) (hf0 : 0 < f0) (hg : 0 < g) (ht : 0 < t) :
    deriv (fun y ↦ ((G + y - f0) / (1 + g) - y) / t) y = (-g) / ((1 + g) * t) := by
  have hder : HasDerivAt (fun y ↦ ((G + y - f0) / (1 + g) - y) / t) _ y :=
    (((((hasDerivAt_id' _).const_add G).sub_const f0).div_const (1 + g)).fun_sub (hasDerivAt_id' _)).div_const t
  rw [hder.deriv]
  field_simp
  ring

/-- The subthreshold swing, the gate voltage per decade of subthreshold current, is ln 10 · (1 + g)t. -/
theorem subthreshold_swing_eq (y G f0 g t : ℝ) (hy : 0 < y) (hG : 0 < G) (hf0 : 0 < f0) (hg : 0 < g) (ht : 0 < t)
    (hne : deriv (fun G ↦ ((G + y - f0) / (1 + g) - y) / t) G ≠ 0) :
    log 10 / deriv (fun G ↦ ((G + y - f0) / (1 + g) - y) / t) G = log 10 * (1 + g) * t := by
  have hder : HasDerivAt (fun G ↦ ((G + y - f0) / (1 + g) - y) / t) _ G :=
    (((((hasDerivAt_id' _).add_const y).sub_const f0).div_const (1 + g)).sub_const y).div_const t
  rw [hder.deriv]
  field_simp

/-- The derivative of the logarithm of the tunnelling current with respect to the junction reverse bias w is 1/w + (1 + q1/F)/(2(p + w)). -/
theorem log_tunnelling_current_deriv_junction_bias (w p q1 s1 : ℝ) (hw : 0 < w) (hp : 0 < p) (hq1 : 0 < q1) (hs1 : 0 < s1) :
    deriv (fun w ↦ log (s1 * √(p + w) * w * exp ((-q1) / (s1 * √(p + w))))) w = 1 / w + (1 + q1 / (s1 * √(p + w))) / (2 * (p + w)) := by
  have hder : HasDerivAt (fun w ↦ log (s1 * √(p + w) * w * exp ((-q1) / (s1 * √(p + w))))) _ w :=
    ((((((hasDerivAt_id' _).const_add p).sqrt (by positivity)).const_mul s1).fun_mul (hasDerivAt_id' _)).fun_mul ((hasDerivAt_const _ (-q1)).fun_div ((((hasDerivAt_id' _).const_add p).sqrt (by positivity)).const_mul s1) (by positivity)).exp).log (by positivity)
  rw [hder.deriv]
  field_simp
  rw [Real.sq_sqrt (by positivity)]
  ring

/-- The derivative of the tunnelling current, divided by its constant prefactor, with respect to the junction reverse bias w is exp(−q1/F) · (F + w(F + q1)/(2(p + w))). -/
theorem tunnelling_current_deriv_junction_bias (w p q1 s1 : ℝ) (hw : 0 < w) (hp : 0 < p) (hq1 : 0 < q1) (hs1 : 0 < s1) :
    deriv (fun w ↦ s1 * √(p + w) * w * exp ((-q1) / (s1 * √(p + w)))) w = exp ((-q1) / (s1 * √(p + w))) * (s1 * √(p + w) + w * (s1 * √(p + w) + q1) / (2 * (p + w))) := by
  have hder : HasDerivAt (fun w ↦ s1 * √(p + w) * w * exp ((-q1) / (s1 * √(p + w)))) _ w :=
    (((((hasDerivAt_id' _).const_add p).sqrt (by positivity)).const_mul s1).fun_mul (hasDerivAt_id' _)).fun_mul ((hasDerivAt_const _ (-q1)).fun_div ((((hasDerivAt_id' _).const_add p).sqrt (by positivity)).const_mul s1) (by positivity)).exp
  rw [hder.deriv]
  field_simp
  rw [Real.sq_sqrt (by positivity)]
  ring

/-- Let the subthreshold current be proportional to exp(−th/((1 + g)t)), and multiply it by its decay rate with body bias, g/((1 + g)t). At fixed threshold voltage, the logarithmic derivative of this product with respect to ln t is th/((1 + g)t) − 1. -/
theorem subthreshold_slope_temperature_sensitivity (g t th : ℝ) (hg : 0 < g) (ht : 0 < t) (hth : 0 < th) :
    t * deriv (fun t ↦ log (g / ((1 + g) * t) * exp ((-th) / ((1 + g) * t)))) t = th / ((1 + g) * t) - 1 := by
  have hder : HasDerivAt (fun t ↦ log (g / ((1 + g) * t) * exp ((-th) / ((1 + g) * t)))) _ t :=
    (((hasDerivAt_const _ g).fun_div ((hasDerivAt_id' _).const_mul (1 + g)) (by positivity)).fun_mul ((hasDerivAt_const _ (-th)).fun_div ((hasDerivAt_id' _).const_mul (1 + g)) (by positivity)).exp).log (by positivity)
  rw [hder.deriv]
  field_simp
  ring

end SubthresholdAndTunnellingCurrentsOfA
